import Mathlib

/-!
# Splitting a flat crystalline film into terraces: the four-height model

A flat film of N atomic layers may split into terraces at fixed mean height. A terrace of height K has energy per area E(K), steps cost nothing, and states are compared at zero temperature. The energy change ΔE is the area-weighted mean of E(K) minus E(N).

The symbols ea, eb, ec, ed are E(N−2), E(N−1), E(N), E(N+1). The area fractions at heights N−2 and N−1 are x and y; those at N and N+1 are 1−3x−2y and 2x+y. The second differences are D(N) = ed + eb − 2ec and D(N−1) = ec + ea − 2eb. For energies linear in height, al is the value at height N and be is the increase per layer. An example assigns the made-up energies 0, 3w, w, 0 to the four heights in rising order. All variables in the theorems are taken positive.
-/

open Real

namespace SplittingAFlatCrystallineFilmInto

/-- Placing equal area fractions y at heights N−1 and N+1, with 1−2y left at N, changes the energy per area by y·D(N). -/
theorem three_height_energy_change (y eb ec ed : ℝ) (hy : 0 < y) (heb : 0 < eb) (hec : 0 < ec) (hed : 0 < ed) :
    y * eb + (1 - 2 * y) * ec + y * ed - ec = y * (ed + eb - 2 * ec) := by
  ring

/-- The area fractions x, y, 1−3x−2y and 2x+y of the heights N−2, N−1, N and N+1 add up to one. -/
theorem four_height_fractions_sum_to_one (x y : ℝ) (hx : 0 < x) (hy : 0 < y) :
    x + y + (1 - 3 * x - 2 * y) + (2 * x + y) = 1 := by
  ring

/-- The height deviations −2, −1 and +1 from N, weighted by their area fractions x, y and 2x+y, add up to zero. -/
theorem four_height_splitting_preserves_mean_height (x y : ℝ) (hx : 0 < x) (hy : 0 < y) :
    (-2) * x - y + (2 * x + y) = 0 := by
  ring

/-- If the energy is linear in height, E(K) = al + be·(K−N), the four-height splitting has ΔE = 0. -/
theorem linear_energies_give_zero_energy_change (x y al be : ℝ) (hx : 0 < x) (hy : 0 < y) (hal : 0 < al) (hbe : 0 < be) :
    x * (al - 2 * be) + y * (al - be) + (1 - 3 * x - 2 * y) * al + (2 * x + y) * (al + be) - al = 0 := by
  ring

/-- The four-height splitting changes the energy per area by x·[D(N−1) + 2D(N)] + y·D(N). -/
theorem four_height_energy_change_in_second_differences (x y ea eb ec ed : ℝ) (hx : 0 < x) (hy : 0 < y) (hea : 0 < ea) (heb : 0 < eb)
    (hec : 0 < ec) (hed : 0 < ed) :
    x * ea + y * eb + (1 - 3 * x - 2 * y) * ec + (2 * x + y) * ed - ec = x * (ec + ea - 2 * eb + 2 * (ed + eb - 2 * ec)) + y * (ed + eb - 2 * ec) := by
  ring

/-- At x = 0, y = 1/2, with equal areas at heights N−1 and N+1, the energy change per area is D(N)/2. -/
theorem energy_change_of_split_into_neighbouring_heights (ea eb ec ed : ℝ) (hea : 0 < ea) (heb : 0 < eb) (hec : 0 < ec) (hed : 0 < ed) :
    0 * ea + 1 / 2 * eb + (1 - 3 * 0 - 2 * (1 / 2)) * ec + (2 * 0 + 1 / 2) * ed - ec = (ed + eb - 2 * ec) / 2 := by
  ring

/-- At x = 1/3, y = 0, with one third of the area at height N−2 and two thirds at N+1, the energy change per area is [D(N−1) + 2D(N)]/3. -/
theorem energy_change_of_split_into_end_heights (ea eb ec ed : ℝ) (hea : 0 < ea) (heb : 0 < eb) (hec : 0 < ec) (hed : 0 < ed) :
    1 / 3 * ea + 0 * eb + (1 - 3 * (1 / 3) - 2 * 0) * ec + (2 * (1 / 3) + 0) * ed - ec = (ec + ea - 2 * eb + 2 * (ed + eb - 2 * ec)) / 3 := by
  ring

/-- For the energies 0, 3w, w, 0, the second difference D(N) equals w. -/
theorem example_second_difference_at_film_height (w : ℝ) (hw : 0 < w) :
    3 * w - 2 * w = w := by
  ring

/-- For the energies 0, 3w, w, 0, the second difference D(N−1) equals −5w. -/
theorem example_second_difference_one_layer_lower (w : ℝ) (hw : 0 < w) :
    w - 2 * (3 * w) = (-5) * w := by
  ring

/-- For the energies 0, 3w, w, 0, the energy change [D(N−1) + 2D(N)]/3 of the splitting into heights N−2 and N+1 equals −w. -/
theorem example_split_into_end_heights_lowers_energy (w : ℝ) (hw : 0 < w) :
    (w - 2 * (3 * w) + 2 * (3 * w - 2 * w)) / 3 = -w := by
  ring

end SplittingAFlatCrystallineFilmInto
